import Mathlib

/-!
# Thickness and surface step of a buried compound layer formed by implantation

Atoms X implanted into a host H form a closed buried layer of XₘHₛ (for CoSi₂ in silicon, m = 1 and s = 2). Every retained atom enters the compound, the remaining host keeps its density, no host atoms are lost, there are no voids, the surface stays flat, and volume changes appear only as height changes.

Ph is the number of implanted atoms retained per area, Nc the compound's formula units per volume, Nh the pure host's atoms per volume, and d the thickness of the host cap above the layer. Atom counting gives three expressions, taken as hypotheses: the layer thickness tS = Ph/(m·Nc), the depth of the lower interface below the initial surface bS = d + s·Nc·tS/Nh, and the surface step hS = tS·(1 − s·Nc/Nh), positive outward. The comments write r for s·Nc/Nh.
-/

open Real

namespace ThicknessAndSurfaceStepOfA

/-- Starting at the lower interface, at depth bS below the initial surface, and going up through the layer thickness tS and the cap thickness d leads to a height equal to the surface step hS. -/
theorem surface_step_from_lower_interface_depth (Ph m s Nc Nh d tS bS hS : ℝ) (hPh : 0 < Ph) (hm : 0 < m) (hs : 0 < s) (hNc : 0 < Nc)
    (hNh : 0 < Nh) (hd : 0 < d) (etS : tS = Ph / (m * Nc)) (ebS : bS = d + s * Nc * tS / Nh)
    (ehS : hS = tS * (1 - s * Nc / Nh)) :
    tS - bS + d = hS := by
  subst ehS ebS etS
  ring

/-- For a nonzero surface step, its relative sensitivity to the compound density, (Nc/hS)·∂hS/∂Nc at fixed retained fluence, composition and host density, equals −1/(1 − r). -/
theorem relative_sensitivity_of_step_to_compound_density (Ph m s Nc Nh tS hS : ℝ) (hPh : 0 < Ph) (hm : 0 < m) (hs : 0 < s) (hNc : 0 < Nc)
    (hNh : 0 < Nh) (hne : hS ≠ 0) (hne1 : 1 - s * Nc / Nh ≠ 0) (etS : tS = Ph / (m * Nc))
    (ehS : hS = tS * (1 - s * Nc / Nh)) :
    Nc * deriv (fun Nc ↦ Ph / (m * Nc) * (1 - s * Nc / Nh)) Nc / hS = (-1) / (1 - s * Nc / Nh) := by
  subst ehS etS
  have hder : HasDerivAt (fun Nc ↦ Ph / (m * Nc) * (1 - s * Nc / Nh)) _ Nc :=
    ((hasDerivAt_const _ Ph).fun_div ((hasDerivAt_id' _).const_mul m) (by positivity)).fun_mul ((((hasDerivAt_id' _).const_mul s).div_const Nh).const_sub 1)
  rw [hder.deriv]
  field_simp
  ring

/-- For a nonzero surface step, its relative sensitivity to the host density, (Nh/hS)·∂hS/∂Nh at fixed retained fluence, composition and compound density, equals r/(1 − r). -/
theorem relative_sensitivity_of_step_to_host_density (Ph m s Nc Nh tS hS : ℝ) (hPh : 0 < Ph) (hm : 0 < m) (hs : 0 < s) (hNc : 0 < Nc)
    (hNh : 0 < Nh) (hne : hS ≠ 0) (hne1 : 1 - s * Nc / Nh ≠ 0) (etS : tS = Ph / (m * Nc))
    (ehS : hS = tS * (1 - s * Nc / Nh)) :
    Nh * deriv (fun Nh ↦ Ph / (m * Nc) * (1 - s * Nc / Nh)) Nh / hS = s * Nc / Nh / (1 - s * Nc / Nh) := by
  subst ehS etS
  have hder : HasDerivAt (fun Nh ↦ Ph / (m * Nc) * (1 - s * Nc / Nh)) _ Nh :=
    (((hasDerivAt_const _ (s * Nc)).fun_div (hasDerivAt_id' _) (by positivity)).const_sub 1).const_mul (Ph / (m * Nc))
  rw [hder.deriv]
  field_simp
  ring

end ThicknessAndSurfaceStepOfA
